import Mathlib

/-!
# Mean chain length in ethylene oligomerisation with the starting unit counted

Ethylene chains grow on a model nickel site at fixed temperature and in a steady state, with rate constants that do not depend on chain length. Every chain starts with one monomer unit. The symbol y is the total rate at which chains end, divided by the rate of growth steps. A chain adds another unit before it ends with probability p = 1/(1 + y), and the number-average length of finished chains is 1/(1 − p), in monomer units. Chains end by elimination, by transfer to monomer or by transfer to hydrogen. When hydrogen is varied at fixed monomer concentration, y = a + b·s. Here s is the concentration ratio of hydrogen to monomer, a is the value of y without hydrogen, and b is the rate constant of transfer to hydrogen divided by that of growth.
-/

open Real

namespace MeanChainLengthInEthyleneOligomerisation

/-- The mean chain length 1/(1 − p), with p = 1/(1 + y), equals 1 + 1/y. This is the starting unit plus the mean number of growth steps per chain. -/
theorem mean_length_eq_one_add_growth_steps (y : ℝ) (hy : 0 < y) (hne : 1 - 1 / (1 + y) ≠ 0) :
    1 / (1 - 1 / (1 + y)) = 1 + 1 / y := by
  grind

/-- The reciprocal mean chain length y/(1 + y) equals y − y² plus the exact remainder y³/(1 + y). -/
theorem reciprocal_mean_length_expansion (y : ℝ) (hy : 0 < y) :
    y / (1 + y) = y - y ^ 2 + y ^ 3 / (1 + y) := by
  field_simp
  ring

/-- The long-chain value y exceeds the reciprocal mean chain length y/(1 + y) by the fraction y of the latter. -/
theorem relative_excess_of_long_chain_value (y : ℝ) (hy : 0 < y) :
    y / (y / (1 + y)) - 1 = y := by
  field_simp
  ring

/-- The corrected value y − y² falls short of the reciprocal mean chain length y/(1 + y) by the fraction y² of the latter. -/
theorem relative_shortfall_of_corrected_value (y : ℝ) (hy : 0 < y) :
    1 - (y - y ^ 2) / (y / (1 + y)) = y ^ 2 := by
  field_simp
  ring

/-- The derivative of the reciprocal mean chain length with respect to the hydrogen-to-monomer ratio s is b/(1 + a + b·s)². -/
theorem deriv_reciprocal_mean_length_hydrogen_ratio (a b s : ℝ) (ha : 0 < a) (hb : 0 < b) (hs : 0 < s) :
    deriv (fun s ↦ (a + b * s) / (1 + a + b * s)) s = b / (1 + a + b * s) ^ 2 := by
  have hder : HasDerivAt (fun s ↦ (a + b * s) / (1 + a + b * s)) _ s :=
    (((hasDerivAt_id' _).const_mul b).const_add a).fun_div (((hasDerivAt_id' _).const_mul b).const_add (1 + a)) (by positivity)
  rw [hder.deriv]
  ring

/-- If only products of two or more units are counted, the reciprocal mean length is y/(1 + 2y). It equals y − 2y² plus the exact remainder 4y³/(1 + 2y). -/
theorem reciprocal_mean_length_expansion_from_dimer (y : ℝ) (hy : 0 < y) :
    y / (1 + 2 * y) = y - 2 * y ^ 2 + 4 * y ^ 3 / (1 + 2 * y) := by
  field_simp
  ring

end MeanChainLengthInEthyleneOligomerisation
